import Mathlib

/-!
# Derivatives for slab polarisation in split-charge equilibration and for a free-electron metal

In split-charge equilibration, a neutral slab of N lattice planes with spacing b, each treated as a uniformly charged sheet, acquires the dipole moment ε₀E₀ℓ per area in a normal field E₀. The premise is the thick-slab relation ℓ = s(Nb − D), where s = 1 − 1/εᵣ, εᵣ is the dielectric constant and D is a surface correction to the thickness Nb.

The lengths y1 and y2 are the values of ℓ for N = 6 and N = 18. Hence s = (y2 − y1)/(12b), written sS, and D = 6b − y1/s. In εᵣ = 1/(1 − z), the variable z stands for s. Derivatives of these expressions enter first-order error propagation.

For comparison with a Thomas–Fermi metal, x is the Fermi energy of free electrons in units with ħ = mₑ = 1, and their number density is taken as n = (√(2x))³/(3π²).
-/

open Real

namespace DerivativesForSlabPolarisationInSplit

/-- The partial derivative of the inferred surface correction D = 6b − y1/s with respect to y1, including the dependence of s on y1, is −y2/(s(y2 − y1)). -/
theorem deriv_surface_correction_wrt_thinner_slab_dipole_length (y1 y2 b sS : ℝ) (hy1 : 0 < y1) (hy2 : 0 < y2) (hb : 0 < b)
    (hne : (y2 - y1) / (12 * b) ≠ 0) (hne1 : sS * (y2 - y1) ≠ 0)
    (esS : sS = (y2 - y1) / (12 * b)) :
    deriv (fun y1 ↦ 6 * b - y1 / ((y2 - y1) / (12 * b))) y1 = (-y2) / (sS * (y2 - y1)) := by
  subst esS
  have hder : HasDerivAt (fun y1 ↦ 6 * b - y1 / ((y2 - y1) / (12 * b))) _ y1 :=
    ((hasDerivAt_id' _).fun_div (((hasDerivAt_id' _).const_sub y2).div_const (12 * b)) hne).const_sub (6 * b)
  rw [hder.deriv]
  field_simp
  ring

/-- The partial derivative of the inferred surface correction D = 6b − y1/s with respect to y2, including the dependence of s on y2, is y1/(s(y2 − y1)). -/
theorem deriv_surface_correction_wrt_thicker_slab_dipole_length (y1 y2 b sS : ℝ) (hy1 : 0 < y1) (hy2 : 0 < y2) (hb : 0 < b)
    (hne : (y2 - y1) / (12 * b) ≠ 0) (hne1 : sS * (y2 - y1) ≠ 0)
    (esS : sS = (y2 - y1) / (12 * b)) :
    deriv (fun y2 ↦ 6 * b - y1 / ((y2 - y1) / (12 * b))) y2 = y1 / (sS * (y2 - y1)) := by
  subst esS
  have hder : HasDerivAt (fun y2 ↦ 6 * b - y1 / ((y2 - y1) / (12 * b))) _ y2 :=
    ((hasDerivAt_const _ y1).fun_div (((hasDerivAt_id' _).sub_const y1).div_const (12 * b)) hne).const_sub (6 * b)
  rw [hder.deriv]
  field_simp
  ring

/-- The squares of the partial derivatives of s = (y2 − y1)/(12b) with respect to y1 and y2 add up to 2s²/(y2 − y1)². -/
theorem sum_of_squared_partial_derivs_of_s (y1 y2 b sS : ℝ) (hy1 : 0 < y1) (hy2 : 0 < y2) (hb : 0 < b) (hne : (y2 - y1) ^ 2 ≠ 0)
    (esS : sS = (y2 - y1) / (12 * b)) :
    (deriv (fun y1 ↦ (y2 - y1) / (12 * b)) y1) ^ 2 + (deriv (fun y2 ↦ (y2 - y1) / (12 * b)) y2) ^ 2 = 2 * sS ^ 2 / (y2 - y1) ^ 2 := by
  subst esS
  have hder1 : HasDerivAt (fun y1 ↦ (y2 - y1) / (12 * b)) _ y1 :=
    ((hasDerivAt_id' _).const_sub y2).div_const (12 * b)
  have hder2 : HasDerivAt (fun y2 ↦ (y2 - y1) / (12 * b)) _ y2 :=
    ((hasDerivAt_id' _).sub_const y1).div_const (12 * b)
  rw [hder1.deriv, hder2.deriv]
  grind

/-- For positive z ≠ 1, the derivative of the dielectric constant εᵣ = 1/(1 − z) with respect to z equals εᵣ². -/
theorem deriv_dielectric_constant_eq_its_square (z : ℝ) (hz : 0 < z) (hne : 1 - z ≠ 0) :
    deriv (fun z ↦ 1 / (1 - z)) z = (1 / (1 - z)) ^ 2 := by
  have hder : HasDerivAt (fun z ↦ 1 / (1 - z)) _ z :=
    (hasDerivAt_const _ 1).fun_div ((hasDerivAt_id' _).const_sub 1) hne
  rw [hder.deriv]
  field_simp
  ring

/-- For a positive Fermi energy x, the derivative of the free-electron number density n with respect to x, which is the density of states per volume, equals 3n/(2x). -/
theorem free_electron_density_of_states_at_fermi_energy (x : ℝ) (hx : 0 < x) :
    deriv (fun x ↦ (√(2 * x)) ^ 3 / (3 * π ^ 2)) x = 3 * ((√(2 * x)) ^ 3 / (3 * π ^ 2)) / (2 * x) := by
  have hder : HasDerivAt (fun x ↦ (√(2 * x)) ^ 3 / (3 * π ^ 2)) _ x :=
    ((((hasDerivAt_id' _).const_mul 2).sqrt (by positivity)).fun_pow 3).div_const (3 * π ^ 2)
  rw [hder.deriv]
  grind

end DerivativesForSlabPolarisationInSplit
